import Mathlib

/-!
# Bending and blocking force of a piezoelectric bimorph cantilever

A cantilever of length L, width w and total thickness h consists of two equal, bonded piezoelectric layers with opposite polar axes. The voltage v is the potential of the bottom electrode minus that of the top one. The height z is measured upwards from the interface. Y is Young's modulus along the beam at constant field; the transverse piezoelectric coefficient is d in the lower layer and −d in the upper one. Axial strain is −(curvature)·z, and lateral stress is neglected. The curvature, positive for upward bending, is kf = 3·d·v/h² in the free beam under the uniform field v/h, and kap in general. r is the stiffness of a spring at the tip divided by the tip stiffness of the beam. q = d²·Y/ε is the coupling factor squared, with ε the permittivity at constant stress. Fup is the upward field in the upper layer, and g = −dFup/dz. All quantities except g and Fup are taken as positive.
-/

open Real

namespace BendingAndBlockingForceOfA

/-- In the upper layer of the free beam, the axial stress at height z is Y·d·v/h·(1 − 3·z/h). -/
theorem upper_layer_stress_of_free_beam (z h Y d v kf : ℝ) (hz : 0 < z) (hh : 0 < h) (hY : 0 < Y) (hd : 0 < d) (hv : 0 < v)
    (ekf : kf = 3 * d * v / h ^ 2) :
    Y * ((-kf) * z + d * v / h) = Y * d * v / h * (1 - 3 * z / h) := by
  subst ekf
  ring

/-- The free tip deflection 3·d·L²·v/(2·h²), divided by the tip compliance 4·L³/(Y·w·h³), gives the blocking force 3·Y·w·h·d·v/(8·L). -/
theorem blocking_force_from_free_deflection_and_compliance (h L w Y d v : ℝ) (hh : 0 < h) (hL : 0 < L) (hw : 0 < w) (hY : 0 < Y) (hd : 0 < d)
    (hv : 0 < v) :
    3 * d * L ^ 2 / (2 * h ^ 2) * v / (4 * L ^ 3 / (Y * w * h ^ 3)) = 3 * Y * w * h * d * v / (8 * L) := by
  field_simp
  ring

/-- The factor r/(1 + r)², to which the energy stored in the spring is proportional, equals 1/4 minus (1 − r)²/(4·(1 + r)²). -/
theorem spring_energy_factor_eq_quarter_minus_square_term (r : ℝ) (hr : 0 < r) :
    r / (1 + r) ^ 2 = 1 / 4 - (1 - r) ^ 2 / (4 * (1 + r) ^ 2) := by
  field_simp
  ring

/-- With the field Fup = v/h + g·(h/4 − z), where g = q·kap/(d·(1 − q)), the electric displacement in the upper layer has the same value at every height z. This value is ε·(1 − q)·v/h + d·Y·kap·h/4, with ε = d²·Y/q. -/
theorem upper_layer_displacement_independent_of_height (z h Y d v kap q g Fup : ℝ) (hz : 0 < z) (hh : 0 < h) (hY : 0 < Y) (hd : 0 < d)
    (hv : 0 < v) (hkap : 0 < kap) (hq : 0 < q) (hne : d * (1 - q) ≠ 0)
    (eg : g = q * kap / (d * (1 - q))) (eFup : Fup = v / h + g * (h / 4 - z)) :
    (-d) * Y * ((-kap) * z + d * Fup) + d ^ 2 * Y / q * Fup = d ^ 2 * Y * (1 - q) / q * v / h + d * Y * kap * h / 4 := by
  subst eFup eg
  grind

end BendingAndBlockingForceOfA
